import Mathlib

/-!
# Absorbance and energy deposition at the bottom of a resist film

Monochromatic light crosses a uniform resist film of thickness L once, at normal incidence, without scattering or reflection. Ds is the incident dose (energy per area), z the depth below the illuminated surface, and a the constant intensity absorption coefficient (natural-logarithm convention). The absorbance is x = a·L. Energy is deposited where it is absorbed. By the Beer–Lambert law, the fluence at depth z is Ds·exp(−a·z), and the energy deposited per volume is a times the fluence. The aim is to maximise the deposition at the bottom, z = L, by varying a at fixed Ds and L.

In a photon-counting description, the film is cut into Nn equal layers, each absorbing an entering photon with probability p. The bottom layer then absorbs an incident photon with probability p·(1 − p)^(Nn − 1). All variables, including Nn, are taken as positive real numbers.
-/

open Real

namespace AbsorbanceAndEnergyDepositionAtThe

/-- The derivative of the fluence Ds·exp(−a·z) with respect to the depth z is −a times the fluence. -/
theorem fluence_depth_derivative (z a Ds : ℝ) (hz : 0 < z) (ha : 0 < a) (hDs : 0 < Ds) :
    deriv (fun z ↦ Ds * exp ((-a) * z)) z = (-a) * Ds * exp ((-a) * z) := by
  have hder : HasDerivAt (fun z ↦ Ds * exp ((-a) * z)) _ z :=
    ((hasDerivAt_id' _).const_mul (-a)).exp.const_mul Ds
  rw [hder.deriv]
  ring

/-- With a = x/L, the energy deposited per volume at the bottom, a·Ds·exp(−a·L), equals (Ds/L)·x·exp(−x). -/
theorem bottom_deposition_in_terms_of_absorbance (x L Ds : ℝ) (hx : 0 < x) (hL : 0 < L) (hDs : 0 < Ds) :
    x / L * Ds * exp ((-(x / L)) * L) = Ds / L * x * exp (-x) := by
  field_simp

/-- The factor x·exp(−x), which is the bottom deposition in units of Ds/L, has derivative (1 − x)·exp(−x) with respect to the absorbance x. -/
theorem bottom_deposition_factor_absorbance_derivative (x : ℝ) (hx : 0 < x) :
    deriv (fun x ↦ x * exp (-x)) x = (1 - x) * exp (-x) := by
  have hder : HasDerivAt (fun x ↦ x * exp (-x)) _ x :=
    (hasDerivAt_id' _).fun_mul (hasDerivAt_id' _).fun_neg.exp
  rw [hder.deriv]
  ring

/-- The arithmetic mean of the number (Nn − 1)·p, taken once, and the passage probability 1 − p, taken Nn − 1 times, is (Nn − 1)/Nn, whatever the absorption probability p. -/
theorem mean_of_layer_factors_independent_of_absorption_probability (p Nn : ℝ) (hp : 0 < p) (hNn : 0 < Nn) :
    ((Nn - 1) * p + (Nn - 1) * (1 - p)) / Nn = (Nn - 1) / Nn := by
  ring

/-- The arithmetic mean of 1 and the absorbance x, minus their geometric mean √x, equals (1 − √x)²/2. -/
theorem arithmetic_minus_geometric_mean_of_one_and_absorbance (x : ℝ) (hx : 0 < x) :
    (1 + x) / 2 - √x = (1 - √x) ^ 2 / 2 := by
  grind

/-- At fixed absorption coefficient and dose, the derivative of the bottom deposition a·Ds·exp(−a·L) with respect to the film thickness L is −a times the bottom deposition. -/
theorem bottom_deposition_thickness_derivative (a L Ds : ℝ) (ha : 0 < a) (hL : 0 < L) (hDs : 0 < Ds) :
    deriv (fun L ↦ a * Ds * exp ((-a) * L)) L = (-a) * (a * Ds * exp ((-a) * L)) := by
  have hder : HasDerivAt (fun L ↦ a * Ds * exp ((-a) * L)) _ L :=
    ((hasDerivAt_id' _).const_mul (-a)).exp.const_mul (a * Ds)
  rw [hder.deriv]
  ring

/-- The fraction of the dose absorbed in the whole film, 1 − exp(−x), has derivative exp(−x) with respect to the absorbance x. -/
theorem absorbed_fraction_absorbance_derivative (x : ℝ) (hx : 0 < x) :
    deriv (fun x ↦ 1 - exp (-x)) x = exp (-x) := by
  have hder : HasDerivAt (fun x ↦ 1 - exp (-x)) _ x :=
    (hasDerivAt_id' _).fun_neg.exp.const_sub 1
  rw [hder.deriv]
  ring

end AbsorbanceAndEnergyDepositionAtThe
